import Mathlib

/-!
# The Vydrov–Van Voorhis local polarisability

The Vydrov–Van Voorhis model treats each volume element of an electron distribution as a uniform medium of undamped oscillators with number density n and natural angular frequency wg, the gap, which is proportional to |∇n/n|². Hartree atomic units and Gaussian electrostatics are used. At imaginary frequency iu the medium has permittivity ε = 1 + 4πn/(wg² + u²). The local polarisability is postulated to be the polarisability per unit volume of a sphere of this medium in vacuum, given by the Clausius–Mossotti expression (3/(4π))(ε − 1)/(ε + 2). The dispersion coefficient C₆ of two fragments is proportional to the integral over u of the product of their polarisabilities; a and b are excitation or local oscillator frequencies, one from each fragment. For the hydrogen atom, r is the distance from the nucleus and the ground-state density is exp(−2r)/π.
-/

open Real

namespace TheVydrovVanVoorhisLocalPolarisability

/-- For positive u, wg and n, the Clausius–Mossotti expression with the gapped Drude permittivity ε = 1 + 4πn/(wg² + u²) equals the local polarisability n/(4πn/3 + wg² + u²). -/
theorem clausius_mossotti_of_gapped_drude_permittivity (u wg n : ℝ) (hu : 0 < u) (hwg : 0 < wg) (hn : 0 < n) :
    3 / (4 * π) * (1 + 4 * π * n / (wg ^ 2 + u ^ 2) - 1) / (1 + 4 * π * n / (wg ^ 2 + u ^ 2) + 2) = n / (4 * π * n / 3 + wg ^ 2 + u ^ 2) := by
  field_simp
  ring

/-- For positive u, a and b with a² ≠ b², the product of the oscillator responses 1/(a² + u²) and 1/(b² + u²) equals the first minus the second, divided by b² − a². -/
theorem oscillator_response_product_partial_fractions (u a b : ℝ) (hu : 0 < u) (ha : 0 < a) (hb : 0 < b) (hne : b ^ 2 - a ^ 2 ≠ 0) :
    1 / ((a ^ 2 + u ^ 2) * (b ^ 2 + u ^ 2)) = (1 / (a ^ 2 + u ^ 2) - 1 / (b ^ 2 + u ^ 2)) / (b ^ 2 - a ^ 2) := by
  field_simp
  ring

/-- At every radius r > 0, the derivative with respect to r of the hydrogen ground-state density exp(−2r)/π, divided by that density, equals −2. -/
theorem hydrogen_density_log_derivative_eq_neg_two (r : ℝ) (hr : 0 < r) :
    deriv (fun r ↦ exp ((-2) * r) / π) r / (exp ((-2) * r) / π) = -2 := by
  have hder : HasDerivAt (fun r ↦ exp ((-2) * r) / π) _ r :=
    ((hasDerivAt_id' _).const_mul (-2)).exp.div_const π
  rw [hder.deriv]
  field_simp

end TheVydrovVanVoorhisLocalPolarisability
